import Mathlib

/-!
# Light-dressed surfaces of a diatomic molecule at a one-photon resonance

A homonuclear diatomic molecule in a classical, linearly polarised field has two electronic states with energies e1 and e2 at a given geometry; w is the photon energy ħω. In the rotating-wave approximation only the Floquet states |1,0⟩ and |2,−1⟩ are kept; the second label is the photon index, −1 meaning one absorbed photon. Their coupling is Vs = −μ·ℰ₀/2 (transition dipole μ, field amplitude ℰ₀), and their detuning is dl = e2 − e1 − w. The dressed surfaces are W± = (e1 + e2 − w)/2 ± Gw/2, with gap Gw = √((e2 − e1 − w)² + 4Vs²). For dl > 0 the mixing angle is χ = arctan(2Vs/dl); the non-adiabatic coupling is ∇χ/2, with ∇ the gradient in the nuclear coordinates. The theorems take Vs, dl, w, e1 and e2 positive wherever these appear as variables.
-/

open Real

namespace LightDressedSurfacesOfADiatomic

/-- For positive coupling and detuning, half the derivative of the mixing angle with respect to the coupling Vs, at fixed detuning, is dl/(dl² + 4Vs²). This is the coefficient of ∇Vs in the non-adiabatic coupling. -/
theorem half_mixing_angle_deriv_coupling (Vs dl : ℝ) (hVs : 0 < Vs) (hdl : 0 < dl) :
    deriv (fun Vs ↦ arctan (2 * Vs / dl)) Vs / 2 = dl / (dl ^ 2 + 4 * Vs ^ 2) := by
  have hder : HasDerivAt (fun Vs ↦ arctan (2 * Vs / dl)) _ Vs :=
    (((hasDerivAt_id' _).const_mul 2).div_const dl).arctan
  rw [hder.deriv]
  field_simp
  ring

/-- For positive coupling and detuning, half the derivative of the mixing angle with respect to the detuning dl, at fixed coupling, is −Vs/(dl² + 4Vs²). This is the coefficient of ∇dl in the non-adiabatic coupling. -/
theorem half_mixing_angle_deriv_detuning (Vs dl : ℝ) (hVs : 0 < Vs) (hdl : 0 < dl) :
    deriv (fun dl ↦ arctan (2 * Vs / dl)) dl / 2 = (-Vs) / (dl ^ 2 + 4 * Vs ^ 2) := by
  have hder : HasDerivAt (fun dl ↦ arctan (2 * Vs / dl)) _ dl :=
    ((hasDerivAt_const _ (2 * Vs)).fun_div (hasDerivAt_id' _) (by positivity)).arctan
  rw [hder.deriv]
  field_simp
  ring

/-- The derivative of the upper dressed surface W₊ with respect to the photon energy w, at fixed e1, e2 and Vs, is −(1 + (e2 − e1 − w)/Gw)/2, the expression for the mean photon index of the upper dressed state. -/
theorem upper_surface_deriv_photon_energy (w e1 e2 Vs Gw : ℝ) (hw : 0 < w) (he1 : 0 < e1) (he2 : 0 < e2) (hVs : 0 < Vs)
    (hne : Gw ≠ 0) (eGw : Gw = √((e2 - e1 - w) ^ 2 + 4 * Vs ^ 2)) :
    deriv (fun w ↦ (e1 + e2 - w) / 2 + √((e2 - e1 - w) ^ 2 + 4 * Vs ^ 2) / 2) w = (-(1 + (e2 - e1 - w) / Gw)) / 2 := by
  subst eGw
  have hder : HasDerivAt (fun w ↦ (e1 + e2 - w) / 2 + √((e2 - e1 - w) ^ 2 + 4 * Vs ^ 2) / 2) _ w :=
    (((hasDerivAt_id' _).const_sub (e1 + e2)).div_const 2).fun_add ((((((hasDerivAt_id' _).const_sub (e2 - e1)).fun_pow 2).add_const (4 * Vs ^ 2)).sqrt (by positivity)).div_const 2)
  rw [hder.deriv]
  ring

/-- The derivative of the lower dressed surface W₋ with respect to the photon energy w, at fixed e1, e2 and Vs, is −(1 − (e2 − e1 − w)/Gw)/2, the expression for the mean photon index of the lower dressed state. -/
theorem lower_surface_deriv_photon_energy (w e1 e2 Vs Gw : ℝ) (hw : 0 < w) (he1 : 0 < e1) (he2 : 0 < e2) (hVs : 0 < Vs)
    (hne : Gw ≠ 0) (eGw : Gw = √((e2 - e1 - w) ^ 2 + 4 * Vs ^ 2)) :
    deriv (fun w ↦ (e1 + e2 - w) / 2 - √((e2 - e1 - w) ^ 2 + 4 * Vs ^ 2) / 2) w = (-(1 - (e2 - e1 - w) / Gw)) / 2 := by
  subst eGw
  have hder : HasDerivAt (fun w ↦ (e1 + e2 - w) / 2 - √((e2 - e1 - w) ^ 2 + 4 * Vs ^ 2) / 2) _ w :=
    (((hasDerivAt_id' _).const_sub (e1 + e2)).div_const 2).fun_sub ((((((hasDerivAt_id' _).const_sub (e2 - e1)).fun_pow 2).add_const (4 * Vs ^ 2)).sqrt (by positivity)).div_const 2)
  rw [hder.deriv]
  ring

/-- The quantity −w·(∂W₊/∂w − ∂W₋/∂w) equals w·(e2 − e1 − w)/Gw, the photon energy times the ratio of detuning to gap. This is the expression for the change in matter energy in a hop from the lower to the upper dressed surface. -/
theorem scaled_difference_of_surface_derivs_photon_energy (w e1 e2 Vs Gw : ℝ) (hw : 0 < w) (he1 : 0 < e1) (he2 : 0 < e2) (hVs : 0 < Vs)
    (hne : Gw ≠ 0) (eGw : Gw = √((e2 - e1 - w) ^ 2 + 4 * Vs ^ 2)) :
    (-w) * (deriv (fun w ↦ (e1 + e2 - w) / 2 + √((e2 - e1 - w) ^ 2 + 4 * Vs ^ 2) / 2) w - deriv (fun w ↦ (e1 + e2 - w) / 2 - √((e2 - e1 - w) ^ 2 + 4 * Vs ^ 2) / 2) w) = w * (e2 - e1 - w) / Gw := by
  subst eGw
  have hder1 : HasDerivAt (fun w ↦ (e1 + e2 - w) / 2 + √((e2 - e1 - w) ^ 2 + 4 * Vs ^ 2) / 2) _ w :=
    (((hasDerivAt_id' _).const_sub (e1 + e2)).div_const 2).fun_add ((((((hasDerivAt_id' _).const_sub (e2 - e1)).fun_pow 2).add_const (4 * Vs ^ 2)).sqrt (by positivity)).div_const 2)
  have hder2 : HasDerivAt (fun w ↦ (e1 + e2 - w) / 2 - √((e2 - e1 - w) ^ 2 + 4 * Vs ^ 2) / 2) _ w :=
    (((hasDerivAt_id' _).const_sub (e1 + e2)).div_const 2).fun_sub ((((((hasDerivAt_id' _).const_sub (e2 - e1)).fun_pow 2).add_const (4 * Vs ^ 2)).sqrt (by positivity)).div_const 2)
  rw [hder1.deriv, hder2.deriv]
  ring

end LightDressedSurfacesOfADiatomic
